import Mathlib

/-!
# Perimetric coordinates for the two-electron ion

Two nonrelativistic electrons are bound to a fixed point nucleus of charge Z, with zero orbital angular momentum and energy −ep² (atomic units). The electron–nucleus distances r1, r2 and interelectronic distance r3 define perimetric coordinates ur, vr, wr. Conversely, coordinates u, v, w give these distances as Ra, Rb, Rc. cs1 is the cosine of the triangle's angle at electron 1. Dw is the volume element's polynomial factor; g = 2Z−1. Auu, Avv, Aww, Auw, Avw are entries of the symmetric matrix A (uv-entry zero) with Dw·(|∇₁ψ|²+|∇₂ψ|²) = 4ep²·ΣAᵢⱼ∂ᵢψ∂ⱼψ. Schrödinger's equation becomes Pw·ψ = ep·Kψ, with potential polynomial Pw and K = −Σ∂ᵢAᵢⱼ∂ⱼ+Dw/2. Swf and Ywf are S = w∂/∂w+1/2 and Y = w²∂/∂w+w applied to f = exp(−(pu+qv+sw)), with positive constants p, q, s. g00 is the diagonal element of Pw−ep·K for the lowest Laguerre function exp(−(u+v+w)/2).
-/

open Real

namespace PerimetricCoordinatesForTheTwoElectron

/-- The distance of electron 1 from the nucleus is recovered from the perimetric coordinates as r1 = (2vr + wr)/(4ep). -/
theorem r1_from_perimetric_coordinates (ep r1 r2 r3 vr wr : ℝ) (hep : 0 < ep) (hr1 : 0 < r1) (hr2 : 0 < r2) (hr3 : 0 < r3)
    (evr : vr = ep * (r1 + r3 - r2)) (ewr : wr = 2 * ep * (r1 + r2 - r3)) :
    (2 * vr + wr) / (4 * ep) = r1 := by
  subst ewr evr
  field_simp
  ring

/-- The distance of electron 2 from the nucleus is recovered from the perimetric coordinates as r2 = (2ur + wr)/(4ep). -/
theorem r2_from_perimetric_coordinates (ep r1 r2 r3 ur wr : ℝ) (hep : 0 < ep) (hr1 : 0 < r1) (hr2 : 0 < r2) (hr3 : 0 < r3)
    (eur : ur = ep * (r2 + r3 - r1)) (ewr : wr = 2 * ep * (r1 + r2 - r3)) :
    (2 * ur + wr) / (4 * ep) = r2 := by
  subst ewr eur
  field_simp
  ring

/-- The distance between the electrons is recovered from the perimetric coordinates as r3 = (ur + vr)/(2ep). -/
theorem interelectronic_distance_from_perimetric_coordinates (ep r1 r2 r3 ur vr : ℝ) (hep : 0 < ep) (hr1 : 0 < r1) (hr2 : 0 < r2) (hr3 : 0 < r3)
    (eur : ur = ep * (r2 + r3 - r1)) (evr : vr = ep * (r1 + r3 - r2)) :
    (ur + vr) / (2 * ep) = r3 := by
  subst evr eur
  field_simp
  ring

/-- Half the sum of the three perimetric coordinates equals ep times the sum of the two electron–nucleus distances. -/
theorem half_sum_of_perimetric_coordinates (ep r1 r2 r3 ur vr wr : ℝ) (hep : 0 < ep) (hr1 : 0 < r1) (hr2 : 0 < r2) (hr3 : 0 < r3)
    (eur : ur = ep * (r2 + r3 - r1)) (evr : vr = ep * (r1 + r3 - r2))
    (ewr : wr = 2 * ep * (r1 + r2 - r3)) :
    (ur + vr + wr) / 2 = ep * (r1 + r2) := by
  subst ewr evr eur
  ring

/-- The Coulomb potential −Z/Ra − Z/Rb + 1/Rc multiplied by the volume factor Dw equals −2ep·Pw, a polynomial in u, v, w. -/
theorem volume_factor_clears_coulomb_denominators (u v w ep Z Dw Pw Ra Rb Rc : ℝ) (hu : 0 < u) (hv : 0 < v) (hw : 0 < w) (hep : 0 < ep)
    (hZ : 0 < Z) (eDw : Dw = (u + v) * (2 * u + w) * (2 * v + w))
    (ePw : Pw = 4 * Z * (u + v) * (u + v + w) - (2 * u + w) * (2 * v + w))
    (eRa : Ra = (2 * v + w) / (4 * ep)) (eRb : Rb = (2 * u + w) / (4 * ep))
    (eRc : Rc = (u + v) / (2 * ep)) :
    Dw * ((-Z) / Ra - Z / Rb + 1 / Rc) = (-2) * ep * Pw := by
  subst eRc eRb eRa ePw eDw
  field_simp
  ring

/-- With g = 2Z − 1, the potential polynomial Pw expands to 4Z(u² + v²) + g[4uv + 2(u + v)w] − w². -/
theorem potential_polynomial_expanded (u v w Z Pw g : ℝ) (hu : 0 < u) (hv : 0 < v) (hw : 0 < w) (hZ : 0 < Z)
    (ePw : Pw = 4 * Z * (u + v) * (u + v + w) - (2 * u + w) * (2 * v + w))
    (eg : g = 2 * Z - 1) :
    Pw = 4 * Z * (u ^ 2 + v ^ 2) + g * (4 * u * v + 2 * (u + v) * w) - w ^ 2 := by
  subst eg ePw
  ring

/-- For the angle at electron 1, given by the law of cosines, one plus its cosine equals 2v(2u + 2v + w)/((u + v)(2v + w)). -/
theorem one_plus_cosine_factored (u v w ep Ra Rb Rc cs1 : ℝ) (hu : 0 < u) (hv : 0 < v) (hw : 0 < w) (hep : 0 < ep)
    (eRa : Ra = (2 * v + w) / (4 * ep)) (eRb : Rb = (2 * u + w) / (4 * ep))
    (eRc : Rc = (u + v) / (2 * ep)) (ecs1 : cs1 = (Ra ^ 2 + Rc ^ 2 - Rb ^ 2) / (2 * Ra * Rc)) :
    1 + cs1 = 2 * v * (2 * u + 2 * v + w) / ((u + v) * (2 * v + w)) := by
  subst ecs1 eRc eRb eRa
  field_simp
  ring

/-- For the angle at electron 1, given by the law of cosines, one minus its cosine equals 2uw/((u + v)(2v + w)). -/
theorem one_minus_cosine_factored (u v w ep Ra Rb Rc cs1 : ℝ) (hu : 0 < u) (hv : 0 < v) (hw : 0 < w) (hep : 0 < ep)
    (eRa : Ra = (2 * v + w) / (4 * ep)) (eRb : Rb = (2 * u + w) / (4 * ep))
    (eRc : Rc = (u + v) / (2 * ep)) (ecs1 : cs1 = (Ra ^ 2 + Rc ^ 2 - Rb ^ 2) / (2 * Ra * Rc)) :
    1 - cs1 = 2 * u * w / ((u + v) * (2 * v + w)) := by
  subst ecs1 eRc eRb eRa
  field_simp
  ring

/-- The entries of the symmetric kinetic matrix A, with each off-diagonal entry counted twice, add up to 2Dw. -/
theorem kinetic_matrix_entries_sum_to_twice_volume_factor (u v w Auu Auw Avv Avw Aww Dw : ℝ) (hu : 0 < u) (hv : 0 < v) (hw : 0 < w)
    (eAuu : Auu = u * (4 * v ^ 2 + 4 * v * w + 2 * w ^ 2) + 4 * u ^ 2 * (v + w))
    (eAuw : Auw = (-2) * u * w * (2 * u + w))
    (eAvv : Avv = v * (4 * u ^ 2 + 4 * u * w + 2 * w ^ 2) + 4 * v ^ 2 * (u + w))
    (eAvw : Avw = (-2) * v * w * (2 * v + w))
    (eAww : Aww = 8 * w * (u ^ 2 + v ^ 2) + 4 * w ^ 2 * (u + v))
    (eDw : Dw = (u + v) * (2 * u + w) * (2 * v + w)) :
    Auu + Avv + Aww + 2 * Auw + 2 * Avw = 2 * Dw := by
  subst eDw eAww eAvw eAvv eAuw eAuu
  ring

/-- Half the volume factor Dw minus a quarter of the trace of A equals the cubic polynomial −uw(2u + w) − vw(2v + w). -/
theorem half_volume_factor_minus_quarter_kinetic_trace (u v w Auu Avv Aww Dw : ℝ) (hu : 0 < u) (hv : 0 < v) (hw : 0 < w)
    (eAuu : Auu = u * (4 * v ^ 2 + 4 * v * w + 2 * w ^ 2) + 4 * u ^ 2 * (v + w))
    (eAvv : Avv = v * (4 * u ^ 2 + 4 * u * w + 2 * w ^ 2) + 4 * v ^ 2 * (u + w))
    (eAww : Aww = 8 * w * (u ^ 2 + v ^ 2) + 4 * w ^ 2 * (u + v))
    (eDw : Dw = (u + v) * (2 * u + w) * (2 * v + w)) :
    Dw / 2 - (Auu + Avv + Aww) / 4 = (-u) * w * (2 * u + w) - v * w * (2 * v + w) := by
  subst eDw eAww eAvv eAuu
  ring

/-- The formula for the diagonal element of Pw − ep·K, evaluated with all three Laguerre indices zero, gives 32Z − 10 − 32ep. -/
theorem lowest_diagonal_recurrence_coefficient (ep Z g00 : ℝ) (hep : 0 < ep) (hZ : 0 < Z)
    (eg00 : g00 = 2 * Z * (3 * (2 * 0 + 1) ^ 2 + 3 * (2 * 0 + 1) ^ 2 + 2) + 2 * (2 * Z - 1) * (2 * (2 * 0 + 1) * (2 * 0 + 1) + (2 * 0 + 1 + (2 * 0 + 1)) * (2 * 0 + 1)) - (6 * 0 ^ 2 + 6 * 0 + 2) - ep * (5 * (2 * 0 + 1) * (2 * 0 + 1) * (2 * 0 + 1 + (2 * 0 + 1)) + 4 * (2 * 0 + 1) * (2 * 0 + 1) * (2 * 0 + 1) + (2 * 0 + 1 + (2 * 0 + 1)) * (2 * (2 * 0 + 1) ^ 2 + 1) + (2 * 0 + 1) * (5 * (2 * 0 + 1) ^ 2 + 5 * (2 * 0 + 1) ^ 2 + 2))) :
    g00 = 32 * Z - 10 - 32 * ep := by
  subst eg00
  ring

end PerimetricCoordinatesForTheTwoElectron
